import Mathlib

/-!
# Adsorbate ejection by a backscattered ion: head-on collisions and the threshold's sensitivity to adsorbate mass

An ion of mass p1 rebounds from a substrate atom of mass p2, then strikes an adsorbate of mass p3. Both collisions are classical, elastic and head-on along the surface normal, with free targets at rest. The adsorbate escapes if its energy reaches the binding energy. For p2 > p1, which reflection requires, the threshold ion energy divided by the binding energy is

fth = ((p2 + p1)/(p2 − p1))² (p1 + p3)²/(4 p1 p3).

The quantity q3 = (p3 − p1)/(p3 + p1) is the threshold's sensitivity to adsorbate mass, ∂ln fth/∂ln p3.

In a general head-on collision of masses p1 and p2, va and vb are their respective velocities before it, counted positive outward, and wa and wb their velocities after it:

wa = ((p1 − p2) va + 2 p2 vb)/(p1 + p2),
wb = (2 p1 va + (p2 − p1) vb)/(p1 + p2).
-/

open Real

namespace AdsorbateEjectionByABackscatteredIon

/-- For positive masses p1, p2 and positive initial velocities va, vb, the final velocities wa, wb give the same total momentum as the initial ones. -/
theorem collision_velocities_conserve_momentum (p1 va vb p2 wa wb : ℝ) (hp1 : 0 < p1) (hva : 0 < va) (hvb : 0 < vb) (hp2 : 0 < p2)
    (ewa : wa = ((p1 - p2) * va + 2 * p2 * vb) / (p1 + p2))
    (ewb : wb = (2 * p1 * va + (p2 - p1) * vb) / (p1 + p2)) :
    p1 * wa + p2 * wb = p1 * va + p2 * vb := by
  subst ewb ewa
  field_simp
  ring

/-- For positive masses p1, p2 and positive initial velocities va, vb, the final velocities wa, wb give the same sum of mass times squared velocity, which is twice the total kinetic energy, as the initial ones. -/
theorem collision_velocities_conserve_kinetic_energy (p1 va vb p2 wa wb : ℝ) (hp1 : 0 < p1) (hva : 0 < va) (hvb : 0 < vb) (hp2 : 0 < p2)
    (ewa : wa = ((p1 - p2) * va + 2 * p2 * vb) / (p1 + p2))
    (ewb : wb = (2 * p1 * va + (p2 - p1) * vb) / (p1 + p2)) :
    p1 * wa ^ 2 + p2 * wb ^ 2 = p1 * va ^ 2 + p2 * vb ^ 2 := by
  subst ewb ewa
  field_simp
  ring

/-- For positive masses with p2 ≠ p1, the logarithmic sensitivity of the threshold to the adsorbate mass, (p3/fth) ∂fth/∂p3, equals q3 = (p3 − p1)/(p3 + p1). -/
theorem threshold_sensitivity_to_adsorbate_mass (p1 p3 p2 fth q3 : ℝ) (hp1 : 0 < p1) (hp3 : 0 < p3) (hp2 : 0 < p2) (hne : p2 - p1 ≠ 0)
    (hne1 : fth ≠ 0)
    (efth : fth = ((p2 + p1) / (p2 - p1)) ^ 2 * (p1 + p3) ^ 2 / (4 * p1 * p3))
    (eq3 : q3 = (p3 - p1) / (p3 + p1)) :
    p3 * deriv (fun p3 ↦ ((p2 + p1) / (p2 - p1)) ^ 2 * (p1 + p3) ^ 2 / (4 * p1 * p3)) p3 / fth = q3 := by
  subst eq3 efth
  have hder : HasDerivAt (fun p3 ↦ ((p2 + p1) / (p2 - p1)) ^ 2 * (p1 + p3) ^ 2 / (4 * p1 * p3)) _ p3 :=
    ((((hasDerivAt_id' _).const_add p1).fun_pow 2).const_mul (((p2 + p1) / (p2 - p1)) ^ 2)).fun_div ((hasDerivAt_id' _).const_mul (4 * p1)) (by positivity)
  rw [hder.deriv]
  field_simp
  ring

/-- For positive ion and adsorbate masses, the derivative of the sensitivity (p3 − p1)/(p3 + p1) with respect to the adsorbate mass p3 is 2 p1/(p1 + p3)². -/
theorem derivative_of_adsorbate_mass_sensitivity (p1 p3 : ℝ) (hp1 : 0 < p1) (hp3 : 0 < p3) :
    deriv (fun p3 ↦ (p3 - p1) / (p3 + p1)) p3 = 2 * p1 / (p1 + p3) ^ 2 := by
  have hder : HasDerivAt (fun p3 ↦ (p3 - p1) / (p3 + p1)) _ p3 :=
    ((hasDerivAt_id' _).sub_const p1).fun_div ((hasDerivAt_id' _).add_const p1) (by positivity)
  rw [hder.deriv]
  ring

end AdsorbateEjectionByABackscatteredIon
